import Mathlib

/-!
# Arrhenius rates near the temperature peak of a square heat flash

A half-space with constant thermal properties starts at a uniform temperature. Its surface absorbs a constant heat flux during a flash and exchanges no heat afterwards, so its temperature peaks when the flash ends. A process at the surface follows an Arrhenius rate law with a constant prefactor.

Q is the activation energy divided by Boltzmann's constant, P the absolute peak temperature, and d the temperature jump from start to peak divided by P. The variable v is the distance of the temperature below the peak in units of the jump, so the temperature is P(1 − d·v). The variable y stands for v/(1 − d·v), hence v = y/(1 + d·y).

Near the peak, heating and cooling together spend the time (3(1 − v) + 1/(1 − v)³)/2 per unit of v, in units of the flash duration. Per unit of y, this is divided by (1 + d·y)².
-/

open Real

namespace ArrheniusRatesNearTheTemperaturePeak

/-- Q times the difference between the inverse temperature at v and the inverse peak temperature equals (Q·d/P)·v/(1 − d·v). -/
theorem arrhenius_exponent_in_distance_below_peak (Q P v d : ℝ) (hQ : 0 < Q) (hP : 0 < P) (hv : 0 < v) (hd : 0 < d)
    (hne : P * (1 - d * v) ≠ 0) (hne1 : 1 - d * v ≠ 0) :
    Q * (1 / (P * (1 - d * v)) - 1 / P) = Q * d / P * v / (1 - d * v) := by
  field_simp
  ring

/-- The time per unit of y, with heating and cooling taken together and in units of the flash duration, has the derivative −4d with respect to y at the peak, y = 0. -/
theorem deriv_time_per_unit_y_at_peak (d : ℝ) (hd : 0 < d) (hne : 2 * (1 + d * 0) ^ 2 ≠ 0) (hne1 : 1 + d * 0 ≠ 0)
    (hne2 : (1 - 0 / (1 + d * 0)) ^ 3 ≠ 0) :
    deriv (fun y ↦ (3 * (1 - y / (1 + d * y)) + 1 / (1 - y / (1 + d * y)) ^ 3) / (2 * (1 + d * y) ^ 2)) 0 = (-4) * d := by
  have hder : HasDerivAt (fun y ↦ (3 * (1 - y / (1 + d * y)) + 1 / (1 - y / (1 + d * y)) ^ 3) / (2 * (1 + d * y) ^ 2)) _ 0 :=
    (((((hasDerivAt_id' _).fun_div (((hasDerivAt_id' _).const_mul d).const_add 1) (by positivity)).const_sub 1).const_mul 3).fun_add ((hasDerivAt_const _ 1).fun_div ((((hasDerivAt_id' _).fun_div (((hasDerivAt_id' _).const_mul d).const_add 1) (by positivity)).const_sub 1).fun_pow 3) (by positivity))).fun_div (((((hasDerivAt_id' _).const_mul d).const_add 1).fun_pow 2).const_mul 2) (by positivity)
  rw [hder.deriv]
  ring

end ArrheniusRatesNearTheTemperaturePeak
